# For hopping $t>0$, the ground-state site entropy of the half-filled Hubbard dimer falls strictly from $\ln 4$ towards $\ln 2$ as the repulsion grows

Suppose I use the entropy of one site of a Hubbard dimer to judge how strongly its two electrons are correlated. If that entropy rose and fell again as the repulsion $U$ increased, one value would belong to several values of $U$, and my reading would be ambiguous. For fixed hopping $t>0$ and two electrons in the ground state, I believe that it only falls, from $\ln 4$ at $U=0$ towards $\ln 2$ as $U\to\infty$. Can this be derived from the Hamiltonian, with a proof that Lean can check?

## From four amplitudes to the double occupancy

Yes. Put one up and one down electron on sites $0$ and $1$, and let $\psi_{ij}$ be the amplitude for the up electron on site $i$ and the down electron on site $j$. With $\delta_{ij}$ equal to $1$ for $i=j$ and $0$ otherwise, the Hamiltonian is

$$(H\psi)_{ij}=-t(\psi_{1-i,j}+\psi_{i,1-j})+U\delta_{ij}\psi_{ij}.$$

For an eigenvalue $\varepsilon$, this gives four equations:

$$\begin{aligned}
-t(\psi_{10}+\psi_{01})+U\psi_{00}&=\varepsilon\psi_{00}, & -t(\psi_{11}+\psi_{00})&=\varepsilon\psi_{01},\\
-t(\psi_{01}+\psi_{10})+U\psi_{11}&=\varepsilon\psi_{11}, & -t(\psi_{00}+\psi_{11})&=\varepsilon\psi_{10}.
\end{aligned}$$

Subtracting within each column gives $(U-\varepsilon)(\psi_{11}-\psi_{00})=0$ and $\varepsilon(\psi_{10}-\psi_{01})=0$. If $\varepsilon<0$ and $\varepsilon<U$, then $\psi_{11}=\psi_{00}$ and $\psi_{10}=\psi_{01}$. What remains is

$$-2t\psi_{00}=\varepsilon\psi_{01},\qquad -2t\psi_{01}=(\varepsilon-U)\psi_{00},$$

and eliminating $\psi_{01}$ yields $(\varepsilon^2-U\varepsilon-4t^2)\psi_{00}=0$.

Let $R=\sqrt{U^2+16t^2}$, which exceeds $|U|$. The quadratic has roots $(U\pm R)/2$. The lower one, $E=(U-R)/2$, lies below both $0$ and $U$. For $\varepsilon<E$ the quadratic is positive, so $\psi_{00}=0$, then $\psi_{01}=0$, and the whole state vanishes. No eigenvalue lies below $E$. The value $E$ itself is attained by $\psi_{00}=\psi_{11}=-E$, $\psi_{01}=\psi_{10}=2t$, because $E^2=UE+4t^2$. Two electrons of equal spin must sit on different sites and cannot hop, so their energy is $0>E$, and the ground state of two electrons is indeed found among the states considered here.

For any normalized ground state, $2t\psi_{00}=-E\psi_{01}$ gives $4t^2|\psi_{00}|^2=E^2|\psi_{01}|^2$, and normalization gives $|\psi_{00}|^2+|\psi_{01}|^2=1/2$. Since $E^2+4t^2=-ER$,

$$|\psi_{00}|^2=\frac{E^2}{2(E^2+4t^2)}=-\frac{E}{2R}=\frac14\left(1-\frac UR\right)=:d(U),\qquad |\psi_{01}|^2=\frac12-d(U).$$

Up to a common phase, the normalized amplitudes are thus $\sqrt d$ for the two ionic configurations and $\sqrt{1/2-d}$ for the two covalent ones.

## Why the entropy falls

Seen from site $0$, the amplitudes $\psi_{00},\psi_{01},\psi_{10},\psi_{11}$ belong to the doubly occupied, up, down and empty states. Their partner states on site $1$ are mutually orthogonal, so the reduced state is diagonal with weights $|\psi_{ij}|^2$. Its entropy is

$$S(U)=-2d\ln d-2\left(\tfrac12-d\right)\ln\left(\tfrac12-d\right)=\ln2+h(2d),$$

where $h(p)=-p\ln p-(1-p)\ln(1-p)$ is the binary entropy, with $h(0)=0$.

Take $0\le U<V$ and write $R_U,R_V$ for the values of $R$ at $U$ and $V$. Then

$$V^2R_U^2-U^2R_V^2=16t^2(V^2-U^2)>0,$$

so $U/R_U<V/R_V$ and $d(V)<d(U)$. On $U\ge0$ the ionic weight $2d$ lies in $(0,1/2]$, where $h$ increases strictly, so $S$ decreases strictly. At $U=0$ we have $2d=1/2$ and $S=2\ln2=\ln4$. For $U>0$,

$$0<d=\frac{R-U}{4R}=\frac{4t^2}{R(R+U)}\le\frac{4t^2}{U^2},$$

so $d\to0$ and, by continuity of $h$, $S\to\ln2$. Charge fluctuations die out, and the choice between up and down remains.

Changing the sign of $U$ turns $2d$ into $1-2d$, which leaves $h$ unchanged. The entropy therefore fixes $U$ if you know its sign, but otherwise only $|U|$.

The case $t=0$, $U>0$ shows what the hopping does. Both covalent configurations then have the lowest energy $0$, and so does every superposition of them. A single configuration has site entropy $0$, an equal superposition has $\ln2$, so the ground states no longer share one value of the entropy.

## What the Lean statements say

`hubbard t U` is the Hamiltonian above, acting on complex functions `ψ i j` with both indices in `Fin 2`; there `1 - i` is the other site. `root`, `groundEnergy` and `doubleOcc` are $R$, $E$ and $d$. `siteEntropy ψ` is the entropy of the four weights, in natural logarithms, and `dimerEntropy t U` is the closed formula $S(U)$.

Three theorems carry the claim, all for `0 < t`:

- `groundEnergy_isLeast` says that $E$ is an eigenvalue with a nonzero eigenstate and that no real eigenvalue is smaller.
- `siteEntropy_ground` says that every normalized eigenstate at $E$ has site entropy $S(U)$.
- `dimerEntropy_main` says that $S$ is strictly decreasing on `Set.Ici 0`, the half-line $U\ge0$, that $S(0)=\ln4$, and that $S\to\ln2$ as $U\to\infty$.

The model has one orbital per site, equal site energies, exactly one electron of each spin, and zero temperature. Within those limits, the curve is an exact reference for codes that compute orbital entropies, provided that the orbitals are the two sites. For the bonding and antibonding orbitals, the entropy at $U=0$ is $0$ instead of $\ln4$.

The diagonal form of the reduced state enters through the definition of `siteEntropy`. Another model would take the partial trace over site $1$ in the full Fock space and define the von Neumann entropy there. The diagonal form would then be a theorem to prove, while the value of the entropy would stay the same.

```lean
import Mathlib

open Filter Topology

namespace HubbardDimer

noncomputable section

/-- The Hubbard Hamiltonian of two sites acting on one up and one down electron; `ψ i j` is the
amplitude for the up electron on site `i` and the down electron on site `j`. -/
def hubbard (t U : ℝ) (ψ : Fin 2 → Fin 2 → ℂ) : Fin 2 → Fin 2 → ℂ := fun i j =>
  -(t : ℂ) * (ψ (1 - i) j + ψ i (1 - j)) + if i = j then (U : ℂ) * ψ i j else 0

/-- The root `sqrt (U² + 16 t²)`. -/
def root (t U : ℝ) : ℝ := Real.sqrt (U ^ 2 + 16 * t ^ 2)

/-- The energy `(U - sqrt (U² + 16 t²)) / 2`. -/
def groundEnergy (t U : ℝ) : ℝ := (U - root t U) / 2

/-- The double occupancy `d(U) = (1 - U / sqrt (U² + 16 t²)) / 4` of a site in the ground state, for
`t ≠ 0`. -/
def doubleOcc (t U : ℝ) : ℝ := (1 - U / root t U) / 4

/-- For normalized `ψ`, the entropy of the occupation of one site, which is doubly occupied, up,
down or empty with the four probabilities `|ψ i j|²`. -/
def siteEntropy (ψ : Fin 2 → Fin 2 → ℂ) : ℝ := ∑ i, ∑ j, Real.negMulLog (‖ψ i j‖ ^ 2)

/-- The ground-state site entropy `S(U) = -2 d ln d - 2 (1/2 - d) ln (1/2 - d)` as a function of the
interaction, for `t ≠ 0`. -/
def dimerEntropy (t U : ℝ) : ℝ :=
  -2 * doubleOcc t U * Real.log (doubleOcc t U)
    - 2 * (1 / 2 - doubleOcc t U) * Real.log (1 / 2 - doubleOcc t U)

/-- For `t > 0` the root exceeds both `U` and `-U`, and its square is `U² + 16 t²`. -/
theorem root_bounds {t : ℝ} (ht : 0 < t) (U : ℝ) :
    -root t U < U ∧ U < root t U ∧ root t U ^ 2 = U ^ 2 + 16 * t ^ 2 := by
  have hR : root t U ^ 2 = U ^ 2 + 16 * t ^ 2 := Real.sq_sqrt (by positivity)
  have h := abs_lt_of_sq_lt_sq' (a := U) (b := root t U)
    (by rw [hR]; nlinarith [pow_pos ht 2]) (Real.sqrt_nonneg _)
  exact ⟨h.1, h.2, hR⟩

/-- An eigenstate with energy below both `0` and `U` is symmetric under exchange of the sites,
and its ionic and covalent amplitudes obey two coupled equations. -/
theorem eigenstate_symmetric {t U ε : ℝ} {ψ : Fin 2 → Fin 2 → ℂ} (h0 : ε < 0) (hU : ε < U)
    (h : hubbard t U ψ = (ε : ℂ) • ψ) :
    ψ 1 1 = ψ 0 0 ∧ ψ 1 0 = ψ 0 1 ∧ -2 * (t : ℂ) * ψ 0 0 = ε * ψ 0 1 ∧
      -2 * (t : ℂ) * ψ 0 1 = (ε - U) * ψ 0 0 := by
  have h00 : -(t : ℂ) * (ψ 1 0 + ψ 0 1) + U * ψ 0 0 = ε * ψ 0 0 := by
    simpa [hubbard] using congrFun (congrFun h 0) 0
  have h11 : -(t : ℂ) * (ψ 0 1 + ψ 1 0) + U * ψ 1 1 = ε * ψ 1 1 := by
    simpa [hubbard] using congrFun (congrFun h 1) 1
  have h01 : -(t : ℂ) * (ψ 1 1 + ψ 0 0) = ε * ψ 0 1 := by
    simpa [hubbard] using congrFun (congrFun h 0) 1
  have h10 : -(t : ℂ) * (ψ 0 0 + ψ 1 1) = ε * ψ 1 0 := by
    simpa [hubbard] using congrFun (congrFun h 1) 0
  have hUc : (U : ℂ) - ε ≠ 0 := sub_ne_zero.2 (by exact_mod_cast hU.ne')
  have h0c : (ε : ℂ) ≠ 0 := by exact_mod_cast h0.ne
  -- differences of the equations force the exchange symmetry
  have s1 : ψ 1 1 = ψ 0 0 := mul_left_cancel₀ hUc (by linear_combination h11 - h00)
  have s2 : ψ 1 0 = ψ 0 1 := mul_left_cancel₀ h0c (by linear_combination h01 - h10)
  rw [s1] at h01
  rw [s2] at h00
  exact ⟨s1, s2, by linear_combination h01, by linear_combination h00⟩

/-- For `t > 0` the lowest eigenvalue of the Hamiltonian is `(U - sqrt (U² + 16 t²)) / 2`. -/
theorem groundEnergy_isLeast {t : ℝ} (ht : 0 < t) (U : ℝ) :
    IsLeast {ε : ℝ | ∃ ψ : Fin 2 → Fin 2 → ℂ, ψ ≠ 0 ∧ hubbard t U ψ = (ε : ℂ) • ψ}
      (groundEnergy t U) := by
  obtain ⟨hl, hr, hR⟩ := root_bounds ht U
  constructor
  · -- ionic amplitudes -E and covalent amplitudes 2t
    have hE : groundEnergy t U ^ 2 = U * groundEnergy t U + 4 * t ^ 2 := by
      unfold groundEnergy
      linear_combination hR / 4
    have hEc : (groundEnergy t U : ℂ) ^ 2 = U * groundEnergy t U + 4 * t ^ 2 := by
      exact_mod_cast hE
    refine ⟨fun i j => if i = j then -(groundEnergy t U : ℂ) else 2 * (t : ℂ), ?_, ?_⟩
    · intro h
      have h1 := congrFun (congrFun h 0) 1
      simp [ht.ne'] at h1
    · ext i j
      fin_cases i <;> fin_cases j
      · simp [hubbard]
        linear_combination hEc
      · simp [hubbard]
        ring
      · simp [hubbard]
        ring
      · simp [hubbard]
        linear_combination hEc
  · rintro ε ⟨ψ, hψ, h⟩
    by_contra hlt
    have hε : ε < groundEnergy t U := not_le.1 hlt
    have hε' : ε < (U - root t U) / 2 := hε
    have h0 : ε < 0 := by linarith
    obtain ⟨s1, s2, h3, h4⟩ := eigenstate_symmetric h0 (by linarith) h
    -- below the ground energy the quadratic from the two coupled equations is positive
    have hpos : 0 < ε ^ 2 - U * ε - 4 * t ^ 2 := by
      have hf : ε ^ 2 - U * ε - 4 * t ^ 2
          = ((U - root t U) / 2 - ε) * ((U + root t U) / 2 - ε) := by
        linear_combination hR / 4
      rw [hf]
      exact mul_pos (by linarith) (by linarith)
    have hc : ((ε ^ 2 - U * ε - 4 * t ^ 2 : ℝ) : ℂ) * ψ 0 0 = 0 := by
      push_cast
      linear_combination 2 * (t : ℂ) * h3 - (ε : ℂ) * h4
    have z0 : ψ 0 0 = 0 := (mul_eq_zero.1 hc).resolve_left (Complex.ofReal_ne_zero.2 hpos.ne')
    have z1 : ψ 0 1 = 0 := by
      rw [z0, mul_zero] at h3
      exact (mul_eq_zero.1 h3.symm).resolve_left (Complex.ofReal_ne_zero.2 h0.ne)
    apply hψ
    ext i j
    fin_cases i <;> fin_cases j <;> simp [s1, s2, z0, z1]

/-- For `t > 0` every normalized ground state of the dimer has single-site entropy `S(U)`. -/
theorem siteEntropy_ground {t U : ℝ} (ht : 0 < t) {ψ : Fin 2 → Fin 2 → ℂ}
    (hn : ∑ i, ∑ j, ‖ψ i j‖ ^ 2 = 1) (h : hubbard t U ψ = (groundEnergy t U : ℂ) • ψ) :
    siteEntropy ψ = dimerEntropy t U := by
  obtain ⟨hl, hr, hR⟩ := root_bounds ht U
  have hR0 : root t U ≠ 0 := by linarith
  have hE : groundEnergy t U = (U - root t U) / 2 := rfl
  have hE0 : groundEnergy t U < 0 := by linarith
  obtain ⟨s1, s2, h3, -⟩ := eigenstate_symmetric hE0 (by linarith) h
  have h3' : ((2 * t : ℝ) : ℂ) * ψ 0 0 = ((-groundEnergy t U : ℝ) : ℂ) * ψ 0 1 := by
    push_cast
    linear_combination -h3
  have hA := congrArg (fun z : ℂ => ‖z‖ ^ 2) h3'
  simp only [norm_mul, Complex.norm_real, Real.norm_eq_abs, mul_pow, sq_abs] at hA
  simp only [Fin.sum_univ_two, s1, s2] at hn
  have hER : groundEnergy t U * root t U = -(groundEnergy t U ^ 2 + 4 * t ^ 2) := by
    rw [hE]
    linear_combination (-1 / 4) * hR
  -- the ionic weight follows from the amplitude ratio and the normalization
  have hRA : root t U * ‖ψ 0 0‖ ^ 2 = -groundEnergy t U / 2 :=
    mul_left_cancel₀ hE0.ne (by
      linear_combination ‖ψ 0 0‖ ^ 2 * hER - hA - groundEnergy t U ^ 2 / 2 * hn)
  have hd : ‖ψ 0 0‖ ^ 2 = doubleOcc t U := by
    apply mul_left_cancel₀ hR0
    rw [hRA, hE, doubleOcc]
    field_simp
    ring
  have hc : ‖ψ 0 1‖ ^ 2 = 1 / 2 - doubleOcc t U := by linarith
  simp only [siteEntropy, Fin.sum_univ_two, s1, s2, hd, hc, Real.negMulLog, dimerEntropy]
  ring

/-- For `t > 0` the entropy is `ln 2` plus the binary entropy of the ionic weight `2 d(U)`. -/
theorem dimerEntropy_eq {t : ℝ} (ht : 0 < t) (U : ℝ) :
    dimerEntropy t U = Real.log 2 + Real.binEntropy (2 * doubleOcc t U) := by
  obtain ⟨hl, hr, -⟩ := root_bounds ht U
  have hR0 : 0 < root t U := by linarith
  have h1 : U / root t U < 1 := (div_lt_one hR0).2 hr
  have h2 : -1 < U / root t U := (lt_div_iff₀ hR0).2 (by linarith)
  have hd : 0 < doubleOcc t U := by unfold doubleOcc; linarith
  have hd' : 0 < 1 / 2 - doubleOcc t U := by unfold doubleOcc; linarith
  have e : 1 - 2 * doubleOcc t U = 2 * (1 / 2 - doubleOcc t U) := by ring
  rw [Real.binEntropy, Real.log_inv, Real.log_inv, e, Real.log_mul two_ne_zero hd.ne',
    Real.log_mul two_ne_zero hd'.ne', dimerEntropy]
  ring

/-- For `t > 0` the double occupancy decreases strictly with the repulsion `U ≥ 0`. -/
theorem doubleOcc_strictAntiOn {t : ℝ} (ht : 0 < t) :
    StrictAntiOn (doubleOcc t) (Set.Ici 0) := by
  intro U hU V hV hUV
  have hU0 : 0 ≤ U := hU
  obtain ⟨-, hu, hRU⟩ := root_bounds ht U
  obtain ⟨-, hv, hRV⟩ := root_bounds ht V
  have hu0 : 0 < root t U := by linarith
  have hv0 : 0 < root t V := by linarith
  have hV0 : 0 ≤ V := hV
  have key : U * root t V < V * root t U := by
    apply lt_of_pow_lt_pow_left₀ 2 (by positivity)
    rw [mul_pow, mul_pow, hRU, hRV]
    have hsq : U ^ 2 < V ^ 2 := by nlinarith
    nlinarith [mul_pos (sub_pos.2 hsq) (pow_pos ht 2)]
  have hq : U / root t U < V / root t V := (div_lt_div_iff₀ hu0 hv0).2 key
  unfold doubleOcc
  linarith

/-- For `t > 0` the double occupancy vanishes in the limit of infinite repulsion. -/
theorem doubleOcc_tendsto {t : ℝ} (ht : 0 < t) : Tendsto (doubleOcc t) atTop (𝓝 0) := by
  have hlim : Tendsto (fun U : ℝ => 4 * t ^ 2 / U ^ 2) atTop (𝓝 0) :=
    tendsto_const_nhds.div_atTop (tendsto_pow_atTop two_ne_zero)
  refine tendsto_of_tendsto_of_tendsto_of_le_of_le' tendsto_const_nhds hlim ?_ ?_
  · filter_upwards [eventually_gt_atTop 0] with U hU
    obtain ⟨-, hr, -⟩ := root_bounds ht U
    have h1 : U / root t U < 1 := (div_lt_one (by linarith)).2 hr
    unfold doubleOcc
    linarith
  · filter_upwards [eventually_gt_atTop 0] with U hU
    obtain ⟨-, hr, hR⟩ := root_bounds ht U
    have hR0 : 0 < root t U := by linarith
    have e : doubleOcc t U = (root t U - U) / (4 * root t U) := by
      unfold doubleOcc
      field_simp
    rw [e, div_le_div_iff₀ (by positivity) (by positivity)]
    -- 16 t² factorizes as (R - U)(R + U)
    have hf : 4 * t ^ 2 * (4 * root t U)
        = (root t U - U) * ((root t U + U) * root t U) := by
      linear_combination (-root t U) * hR
    rw [hf]
    exact mul_le_mul_of_nonneg_left (by nlinarith) (by linarith)

/-- For `t > 0` the single-site entropy of the dimer decreases strictly with `U ≥ 0`, equals
`ln 4` at `U = 0`, and tends to `ln 2` as `U` tends to infinity. -/
theorem dimerEntropy_main {t : ℝ} (ht : 0 < t) :
    StrictAntiOn (dimerEntropy t) (Set.Ici 0) ∧ dimerEntropy t 0 = Real.log 4 ∧
      Tendsto (dimerEntropy t) atTop (𝓝 (Real.log 2)) := by
  have hzero : doubleOcc t 0 = 1 / 4 := by simp [doubleOcc]
  refine ⟨?_, ?_, ?_⟩
  · -- the ionic weight stays in [0, 1/2], where the binary entropy increases
    have hmem : ∀ U : ℝ, 0 ≤ U → 2 * doubleOcc t U ∈ Set.Icc (0 : ℝ) 2⁻¹ := by
      intro U hU
      obtain ⟨-, hr, -⟩ := root_bounds ht U
      have hR0 : 0 < root t U := by linarith
      have h1 : U / root t U < 1 := (div_lt_one hR0).2 hr
      have h2 : 0 ≤ U / root t U := div_nonneg hU hR0.le
      unfold doubleOcc
      constructor <;> linarith
    intro U hU V hV hUV
    have hd := doubleOcc_strictAntiOn ht hU hV hUV
    have hb := Real.binEntropy_strictMonoOn (hmem V hV) (hmem U hU) (by linarith)
    rw [dimerEntropy_eq ht, dimerEntropy_eq ht]
    linarith
  · have h4 : Real.log 4 = Real.log 2 + Real.log 2 := by
      rw [← Real.log_mul two_ne_zero two_ne_zero]
      norm_num
    have h2 : 2 * (1 / 4 : ℝ) = 2⁻¹ := by norm_num
    rw [dimerEntropy_eq ht, hzero, h2, Real.binEntropy_two_inv, h4]
  · have h2 : Tendsto (fun U => 2 * doubleOcc t U) atTop (𝓝 0) := by
      simpa using (doubleOcc_tendsto ht).const_mul 2
    have hb := ((Real.binEntropy_continuous.tendsto 0).comp h2).const_add (Real.log 2)
    rw [Real.binEntropy_zero, add_zero] at hb
    exact hb.congr fun U => (dimerEntropy_eq ht U).symm

/-- For `t > 0` attraction and repulsion of equal strength give the same single-site entropy. -/
theorem dimerEntropy_neg {t : ℝ} (ht : 0 < t) (U : ℝ) :
    dimerEntropy t (-U) = dimerEntropy t U := by
  -- the sign change exchanges the ionic and covalent weights
  have hd : 2 * doubleOcc t (-U) = 1 - 2 * doubleOcc t U := by
    simp only [doubleOcc, root, neg_sq]
    ring
  rw [dimerEntropy_eq ht, dimerEntropy_eq ht, hd, Real.binEntropy_one_sub]

end

end HubbardDimer
```

```lean
#print axioms HubbardDimer.groundEnergy_isLeast
#print axioms HubbardDimer.siteEntropy_ground
#print axioms HubbardDimer.dimerEntropy_main
#print axioms HubbardDimer.dimerEntropy_neg
```

```
'HubbardDimer.groundEnergy_isLeast' depends on axioms: [propext, Classical.choice, Quot.sound]
'HubbardDimer.siteEntropy_ground' depends on axioms: [propext, Classical.choice, Quot.sound]
'HubbardDimer.dimerEntropy_main' depends on axioms: [propext, Classical.choice, Quot.sound]
'HubbardDimer.dimerEntropy_neg' depends on axioms: [propext, Classical.choice, Quot.sound]
```

## From the eigenvalue equations to the limit in Lean

`root_bounds` supplies $-R<U<R$ and $R^2=U^2+16t^2$ by comparing squares. `eigenstate_symmetric` reads off the four component equations, subtracts them with `linear_combination`, and cancels the nonzero factors $U-\varepsilon$ and $\varepsilon$.

In `groundEnergy_isLeast`, the first half checks the explicit eigenstate component by component. The second half assumes an eigenvalue below $E$, factorizes the quadratic to show that it is positive, and concludes that all four amplitudes vanish.

`siteEntropy_ground` takes squared norms of $2t\psi_{00}=-E\psi_{01}$. Its step `hER` is the identity $ER=-(E^2+4t^2)$, and `hRA` combines it with normalization to get $R|\psi_{00}|^2=-E/2$. The weights $d$ and $1/2-d$ follow.

`dimerEntropy_eq` rewrites $S$ as $\ln2+h(2d)$, after checking that both logarithms have positive arguments. `doubleOcc_strictAntiOn` compares the squares of $UR_V$ and $VR_U$, as above. `doubleOcc_tendsto` squeezes $d$ between $0$ and $4t^2/U^2$, using $16t^2=(R-U)(R+U)$.

`dimerEntropy_main` joins these results to Mathlib's facts about the binary entropy: `Real.binEntropy_strictMonoOn` gives the decrease, `Real.binEntropy_two_inv` the value at $U=0$, and `Real.binEntropy_continuous` the limit. Finally, `dimerEntropy_neg` proves $S(-U)=S(U)$ from the symmetry $h(1-p)=h(p)$.
